import Mathlib

/-!
# The boundary for free carbon on SiC in a CH₄/H₂ gas and its shift under thermochemical errors

SiC is in contact with an ideal CH₄/H₂ gas at pressure P. Free carbon forms by CH₄ ⇌ C + 2 H₂, with boundary ΔG° + RT ln Q = 0, where Q = ((1−y)²/y)·P/p°, y is the methane mole fraction and p° the standard pressure.

In the Gibbs–Helmholtz relation, Gm is the standard reaction free energy ΔG° at temperature T, H1 and S1 are the standard reaction enthalpy and entropy at a reference temperature T1, and C1 is a constant reaction heat capacity.

In the temperature shift, the standard reaction enthalpy ΔH and entropy ΔS are constant and Q is fixed: H1 is ΔH, but S1 is ΔS − R ln Q, so the correct boundary lies at T₀ = H1/S1. There h1 and s1 are the errors (calculated minus correct) of ΔH and ΔS.
-/

open Real

namespace TheBoundaryForFreeCarbonOn

/-- For a methane fraction y > 0 with y ≠ 1, y times the derivative of ln((1−y)²/y) with respect to y equals −(1+y)/(1−y). This is d ln Q/d ln y at fixed pressure. -/
theorem log_quotient_sensitivity_to_methane_fraction (y : ℝ) (hy : 0 < y) (hne : 1 - y ≠ 0) :
    y * deriv (fun y ↦ log ((1 - y) ^ 2 / y)) y = (-(1 + y)) / (1 - y) := by
  have hder : HasDerivAt (fun y ↦ log ((1 - y) ^ 2 / y)) _ y :=
    ((((hasDerivAt_id' _).const_sub 1).fun_pow 2).fun_div (hasDerivAt_id' _) (by positivity)).log (by positivity)
  rw [hder.deriv]
  field_simp
  ring

/-- For the reaction free energy Gm = ΔH(T) − T·ΔS(T), with ΔH(T) = H1 + C1·(T − T1) and ΔS(T) = S1 + C1·ln(T/T1), one has dGm/dT − Gm/T = −ΔH(T)/T. Here T, T1, H1, S1 and C1 are positive. -/
theorem gibbs_helmholtz_for_constant_heat_capacity (T H1 S1 C1 T1 Gm : ℝ) (hT : 0 < T) (hH1 : 0 < H1) (hS1 : 0 < S1) (hC1 : 0 < C1)
    (hT1 : 0 < T1) (eGm : Gm = H1 + C1 * (T - T1) - T * (S1 + C1 * log (T / T1))) :
    deriv (fun T ↦ H1 + C1 * (T - T1) - T * (S1 + C1 * log (T / T1))) T - Gm / T = (-(H1 + C1 * (T - T1))) / T := by
  subst eGm
  have hder : HasDerivAt (fun T ↦ H1 + C1 * (T - T1) - T * (S1 + C1 * log (T / T1))) _ T :=
    ((((hasDerivAt_id' _).sub_const T1).const_mul C1).const_add H1).fun_sub ((hasDerivAt_id' _).fun_mul (((((hasDerivAt_id' _).div_const T1).log (by positivity)).const_mul C1).const_add S1))
  rw [hder.deriv]
  field_simp
  ring

/-- For positive H1, S1, h1 and s1, the calculated boundary temperature (H1 + h1)/(S1 + s1) minus the correct one, T₀ = H1/S1, equals T₀·(h1 − T₀·s1)/(H1 + T₀·s1), where h1 − T₀·s1 is the free energy error at T₀. -/
theorem exact_boundary_temperature_shift (H1 S1 h1 s1 : ℝ) (hH1 : 0 < H1) (hS1 : 0 < S1) (hh1 : 0 < h1) (hs1 : 0 < s1) :
    (H1 + h1) / (S1 + s1) - H1 / S1 = H1 / S1 * (h1 - s1 * H1 / S1) / (H1 + s1 * H1 / S1) := by
  field_simp
  ring

end TheBoundaryForFreeCarbonOn
